import Mathlib

/-!
# Hotplate warm-up and the Arrhenius rate of a resist bake

A resist-coated blank of uniform temperature T exchanges heat only with a hotplate held at temperature Th, so dT/dt = (Th − T)/s, where t is time and s is the thermal time constant. The temperature deficit is y = Th − T, with initial value Dh. The rate constant k of the bake reaction follows the Arrhenius law ln k = const − Es/T, where Es = Eₐ/R is the activation energy divided by the gas constant.

The bake time lost during warm-up is the time integral of 1 − k(T)/k(Th). With A = Es·Dh/Th², q = Dh/Th and x = exp(−t/s), this integral is transformed by substituting v = −ln(k(T)/k(Th)) = A·x/(1 − q·x). Then x = v/(A + q·v), and A/q = Es/Th.
-/

open Real

namespace HotplateWarmUpAndTheArrhenius

/-- For t > 0, the warm-up curve T(t) = Th − Dh·exp(−t/s) satisfies the heat balance dT/dt = (Th − T)/s. -/
theorem exponential_warm_up_satisfies_heat_balance (t s Th Dh : ℝ) (ht : 0 < t) (hs : 0 < s) (hTh : 0 < Th) (hDh : 0 < Dh) :
    deriv (fun t ↦ Th - Dh * exp ((-t) / s)) t = (Th - (Th - Dh * exp ((-t) / s))) / s := by
  have hder : HasDerivAt (fun t ↦ Th - Dh * exp ((-t) / s)) _ t :=
    (((hasDerivAt_id' _).fun_neg.div_const s).exp.const_mul Dh).const_sub Th
  rw [hder.deriv]
  ring

/-- The derivative of the Arrhenius exponent −Es/(Th − y) with respect to the temperature deficit y is −Es/Th² at y = 0. -/
theorem arrhenius_exponent_slope_at_hotplate_temperature (Th Es : ℝ) (hTh : 0 < Th) (hEs : 0 < Es) (hne : Th - 0 ≠ 0) :
    deriv (fun y ↦ (-Es) / (Th - y)) 0 = (-Es) / Th ^ 2 := by
  have hder : HasDerivAt (fun y ↦ (-Es) / (Th - y)) _ 0 :=
    (hasDerivAt_const _ (-Es)).fun_div ((hasDerivAt_id' _).const_sub Th) (by positivity)
  rw [hder.deriv]
  ring

/-- For positive A, q and v, the substitution x = v/(A + q·v) has the logarithmic derivative d(ln x)/dv = 1/v − 1/(v + A/q). -/
theorem log_derivative_of_arrhenius_substitution (A v q : ℝ) (hA : 0 < A) (hv : 0 < v) (hq : 0 < q) :
    deriv (fun v ↦ log (v / (A + q * v))) v = 1 / v - 1 / (v + A / q) := by
  have hder : HasDerivAt (fun v ↦ log (v / (A + q * v))) _ v :=
    ((hasDerivAt_id' _).fun_div (((hasDerivAt_id' _).const_mul q).const_add A) (by positivity)).log (by positivity)
  rw [hder.deriv]
  field_simp
  ring

end HotplateWarmUpAndTheArrhenius
